import Mathlib

/-!
# The c ln c term in the activity coefficient of an asymmetric salt

A dilute, fully dissociated salt consists of charged hard spheres of one diameter in a solvent of fixed permittivity. Its cation valence is zp and its anion valence is −zm, with zp, zm > 0. The neutral formula unit is taken as zm cations and zp anions, nuS = zp + zm ions in all. The sums of the squared and cubed valences over this unit are s2S and s3S. With ll the Bjerrum length, nS the number density of formula units and κ² = 4π·ll·s2S·nS the squared inverse screening length, x = κ·ll.

Mayer's cluster expansion, taken as given, yields the mean activity coefficient through first order in concentration:

ln γ± = −pS·x − lamS·x²·ln x + B·x².

Here pS = zp·zm/2, lamS = zp·zm·(zp − zm)²/6, and B is independent of concentration. The expressions for pS and lamS enter the theorems as hypotheses.
-/

open Real

namespace TheCLnCTermIn

/-- For a formula unit of zm cations of valence zp and zp anions of valence −zm, the third charge moment s3S equals nuS·zp·zm·(zp − zm). -/
theorem third_charge_moment_factorization (zp zm nuS s3S : ℝ) (hzp : 0 < zp) (hzm : 0 < zm) (enuS : nuS = zp + zm)
    (es3S : s3S = zm * zp ^ 3 - zp * zm ^ 3) :
    s3S = nuS * zp * zm * (zp - zm) := by
  subst es3S enuS
  ring

/-- The quantity lamS·x²/2, which multiplies −ln nS in ln γ±, equals π·ll³·s3S²·nS/(3·nuS). -/
theorem log_coefficient_in_terms_of_third_charge_moment (x zp zm ll lamS s2S nS nuS s3S : ℝ) (hx : 0 < x) (hzp : 0 < zp) (hzm : 0 < zm)
    (hll : 0 < ll) (elamS : lamS = zp * zm * (zp - zm) ^ 2 / 6)
    (es2S : s2S = zm * zp ^ 2 + zp * zm ^ 2) (enS : nS = x ^ 2 / (4 * π * ll ^ 3 * s2S))
    (enuS : nuS = zp + zm) (es3S : s3S = zm * zp ^ 3 - zp * zm ^ 3) :
    lamS * x ^ 2 / 2 = π * ll ^ 3 * s3S ^ 2 * nS / (3 * nuS) := by
  subst es3S enuS enS es2S elamS
  field_simp
  ring

/-- The ratio of the logarithmic coefficient lamS to the square of the Debye–Hückel coefficient pS equals 2(zp − zm)²/(3·zp·zm), a function of the valences alone. -/
theorem log_coefficient_over_squared_slope_from_valences (zp zm lamS pS : ℝ) (hzp : 0 < zp) (hzm : 0 < zm)
    (elamS : lamS = zp * zm * (zp - zm) ^ 2 / 6) (epS : pS = zp * zm / 2) :
    lamS / pS ^ 2 = 2 * (zp - zm) ^ 2 / (3 * zp * zm) := by
  subst epS elamS
  field_simp
  ring

end TheCLnCTermIn
